import Mathlib

/-!
# Alignment of defect dipoles in a perovskite ferroelectric

In a perovskite ferroelectric, an acceptor ion and an oxygen vacancy on one of the six corners of the surrounding octahedron form a dipole. The dipoles do not interact with one another, and the host polarisation is held fixed along +z. The vacancy has energy −W on the +z corner, +W on the −z corner and 0 on the four equatorial corners, and x = W/(k_B T) is positive. The alignment is the probability of finding the vacancy on the +z corner minus that of finding it on the −z corner. The vacancy hops along the edges of the octahedron, and gs is its hopping rate to each neighbouring corner in the absence of an energy difference. At time ts = 0 all six corners are equally occupied, and mlin is the alignment at time ts to first order in x.
-/

open Real

namespace AlignmentOfDefectDipolesInA

/-- The equilibrium alignment, written with the Boltzmann weights eˣ and e⁻ˣ of the polar corners and 4 for the equatorial ones, equals sinh x / (cosh x + 2). -/
theorem equilibrium_alignment_boltzmann_eq_hyperbolic (x : ℝ) (hx : 0 < x) :
    (exp x - exp (-x)) / (exp x + exp (-x) + 4) = sinh x / (cosh x + 2) := by
  simp only [Real.sinh_eq, Real.cosh_eq, Real.tanh_eq_sinh_div_cosh]
  field_simp
  ring

/-- The alignment mlin = (x/3)(1 − exp(−4·gs·ts)) changes with time ts at the rate 4·gs·(x/3 − mlin). -/
theorem first_order_alignment_satisfies_linear_rate_equation (x gs ts mlin : ℝ) (hx : 0 < x) (hgs : 0 < gs) (hts : 0 < ts)
    (emlin : mlin = x / 3 * (1 - exp ((-4) * gs * ts))) :
    deriv (fun ts ↦ x / 3 * (1 - exp ((-4) * gs * ts))) ts = 4 * gs * (x / 3 - mlin) := by
  subst emlin
  have hder : HasDerivAt (fun ts ↦ x / 3 * (1 - exp ((-4) * gs * ts))) _ ts :=
    (((hasDerivAt_id' _).const_mul ((-4) * gs)).exp.const_sub 1).const_mul (x / 3)
  rw [hder.deriv]
  ring

end AlignmentOfDefectDipolesInA
